import Mathlib

/-!
# Difference between the (111) and (100) biaxial moduli of a cubic crystal

A plate of a linearly elastic cubic crystal, such as nickel, is held at an equal-biaxial in-plane strain e, with its upper surface free of traction. A grain then stores the elastic energy M·e² per unit volume, where the biaxial modulus M depends on the lattice plane parallel to the surface.

The symbols c11, c12 and c44 are the cubic elastic constants, all assumed positive. The abbreviations are Qs = c11 + 2·c12, Ns = Qs + 4·c44 and Ds = 2·c44 − c11 + c12. The moduli of the (100) and (111) grains are taken as premises: M₁₀₀ = c11 + c12 − 2·c12²/c11 and M₁₁₁ = 6·c44·Qs/Ns. The symbol dMs is their difference, M₁₁₁ − M₁₀₀. The theorems are algebraic rearrangements of this difference.
-/

open Real

namespace DifferenceBetweenTheAndBiaxialModuli

/-- The (111) biaxial modulus minus the (100) biaxial modulus equals (Qs²/2)·(1/c11 − 3/Ns). -/
theorem biaxial_modulus_difference_reciprocal_form (c11 c12 c44 Qs Ns dMs : ℝ) (hc11 : 0 < c11) (hc12 : 0 < c12) (hc44 : 0 < c44)
    (eQs : Qs = c11 + 2 * c12) (eNs : Ns = Qs + 4 * c44)
    (edMs : dMs = 6 * c44 * Qs / Ns - (c11 + c12 - 2 * c12 ^ 2 / c11)) :
    dMs = Qs ^ 2 / 2 * (1 / c11 - 3 / Ns) := by
  subst edMs eNs eQs
  field_simp
  ring

/-- The (111) biaxial modulus minus the (100) biaxial modulus factorises as Qs²·Ds/(c11·Ns), where Ds = 2·c44 − c11 + c12. -/
theorem biaxial_modulus_difference_factorises (c11 c12 c44 Ds Qs Ns dMs : ℝ) (hc11 : 0 < c11) (hc12 : 0 < c12) (hc44 : 0 < c44)
    (eDs : Ds = 2 * c44 - c11 + c12) (eQs : Qs = c11 + 2 * c12) (eNs : Ns = Qs + 4 * c44)
    (edMs : dMs = 6 * c44 * Qs / Ns - (c11 + c12 - 2 * c12 ^ 2 / c11)) :
    dMs = Qs ^ 2 * Ds / (c11 * Ns) := by
  subst edMs eNs eQs eDs
  field_simp
  ring

end DifferenceBetweenTheAndBiaxialModuli
